import Mathlib

/-!
# Long-time deprotection rate of a hopping acid

A single acid in a resist, never consumed, hops at the constant total rate Hs. While on a protected site, it deprotects that site irreversibly at rate ks; xs = ks/Hs. With Gs the mean number of visits to a visited site, the long-time deprotection rate is r = ks/(1 + Gs·ks/Hs), taken here as given. Without returns, Gs = 1.

In the two-site model, sites form pairs. Each hop leads to the partner site with probability ps < 1; otherwise the acid leaves for good and lands in a fresh, fully protected pair. S11, S10, S01 and S00 are the steady-state probabilities of the current pair's states (first digit: occupied site; second digit: partner; 1: protected; 0: deprotected). Their closed forms, obtained from the master equation, enter as hypotheses, with the abbreviation Ds = 1 − ps² + xs.
-/

open Real

namespace LongTimeDeprotectionRateOfA

/-- The four steady-state probabilities of the two-site model add up to one. -/
theorem steady_state_probabilities_sum_to_one (xs ps Ds S00 S01 S10 S11 : ℝ) (hxs : 0 < xs) (hps : 0 < ps)
    (hne : (1 - ps + xs) * Ds ≠ 0) (hne1 : 1 - ps + xs ≠ 0) (eDs : Ds = 1 - ps ^ 2 + xs)
    (eS00 : S00 = ps * xs ^ 2 / ((1 - ps + xs) * Ds))
    (eS01 : S01 = (1 - ps) * xs * (1 + xs) / ((1 - ps + xs) * Ds))
    (eS10 : S10 = ps * (1 - ps) * xs / ((1 - ps + xs) * Ds))
    (eS11 : S11 = (1 - ps) / (1 - ps + xs)) :
    S11 + S10 + S01 + S00 = 1 := by
  subst eS11 eS10 eS01 eS00 eDs
  grind

/-- The expression Ds + ps·xs, which appears in the numerator of S11 + S10, factors as (1 + ps)(1 − ps + xs). -/
theorem protected_probability_numerator_factors (xs ps Ds : ℝ) (hxs : 0 < xs) (hps : 0 < ps) (eDs : Ds = 1 - ps ^ 2 + xs) :
    Ds + ps * xs = (1 + ps) * (1 - ps + xs) := by
  subst eDs
  ring

/-- In the steady state of the two-site model, the probability S11 + S10 that the occupied site is protected equals 1/(1 + xs/(1 − ps²)). -/
theorem steady_state_probability_occupied_site_protected (xs ps Ds S10 S11 : ℝ) (hxs : 0 < xs) (hps : 0 < ps) (hne : (1 - ps + xs) * Ds ≠ 0)
    (hne1 : 1 - ps + xs ≠ 0) (hne2 : 1 + xs / (1 - ps ^ 2) ≠ 0) (hne3 : 1 - ps ^ 2 ≠ 0)
    (eDs : Ds = 1 - ps ^ 2 + xs) (eS10 : S10 = ps * (1 - ps) * xs / ((1 - ps + xs) * Ds))
    (eS11 : S11 = (1 - ps) / (1 - ps + xs)) :
    S11 + S10 = 1 / (1 + xs / (1 - ps ^ 2)) := by
  subst eS11 eS10 eDs
  grind

/-- The factor (1 + Gs·xs)/(1 + xs), the ratio of the long-time rate without returns to that with returns, has the derivative (Gs − 1)/(1 + xs)² with respect to xs at fixed Gs. -/
theorem derivative_of_no_return_overestimate_factor (xs Gs : ℝ) (hxs : 0 < xs) (hGs : 0 < Gs) :
    deriv (fun xs ↦ (1 + Gs * xs) / (1 + xs)) xs = (Gs - 1) / (1 + xs) ^ 2 := by
  have hder : HasDerivAt (fun xs ↦ (1 + Gs * xs) / (1 + xs)) _ xs :=
    (((hasDerivAt_id' _).const_mul Gs).const_add 1).fun_div ((hasDerivAt_id' _).const_add 1) (by positivity)
  rw [hder.deriv]
  ring

/-- At fixed Hs and Gs, the logarithmic sensitivity of the long-time rate to the reaction rate, ks·∂(ln r)/∂ks, equals 1/(1 + Gs·ks/Hs). -/
theorem log_sensitivity_to_reaction_rate (ks Hs Gs : ℝ) (hks : 0 < ks) (hHs : 0 < Hs) (hGs : 0 < Gs) :
    ks * deriv (fun ks ↦ log (ks / (1 + Gs * ks / Hs))) ks = 1 / (1 + Gs * ks / Hs) := by
  have hder : HasDerivAt (fun ks ↦ log (ks / (1 + Gs * ks / Hs))) _ ks :=
    ((hasDerivAt_id' _).fun_div ((((hasDerivAt_id' _).const_mul Gs).div_const Hs).const_add 1) (by positivity)).log (by positivity)
  rw [hder.deriv]
  field_simp
  ring

/-- At fixed ks and Gs, the logarithmic sensitivity of the long-time rate to the hop rate, Hs·∂(ln r)/∂Hs, equals (Gs·ks/Hs)/(1 + Gs·ks/Hs). -/
theorem log_sensitivity_to_hop_rate (ks Hs Gs : ℝ) (hks : 0 < ks) (hHs : 0 < Hs) (hGs : 0 < Gs) :
    Hs * deriv (fun Hs ↦ log (ks / (1 + Gs * ks / Hs))) Hs = Gs * ks / Hs / (1 + Gs * ks / Hs) := by
  have hder : HasDerivAt (fun Hs ↦ log (ks / (1 + Gs * ks / Hs))) _ Hs :=
    ((hasDerivAt_const _ ks).fun_div (((hasDerivAt_const _ (Gs * ks)).fun_div (hasDerivAt_id' _) (by positivity)).const_add 1) (by positivity)).log (by positivity)
  rw [hder.deriv]
  field_simp
  ring

end LongTimeDeprotectionRateOfA
